import Mathlib

/-!
# Algebraic steps around the gated four-probe current law of a thin-film transistor

A steady current flows through an n-channel thin-film transistor with constant mobility, a gradual field and negligible diffusion. Two point probes read the channel voltages va and vb. The four-probe law gives the current as wid·mob·cap·(ua²−ub²)/(2·ell), with channel width wid, mobility mob, gate capacitance per area cap and probe spacing ell. Here ua and ub are the overdrive U=V_G−V_T−V (gate minus threshold minus local voltage) at the first and second probe. U² is linear in the position t, which runs from 0 to 1 between the probes. Further, th is the dielectric thickness, sf the uniform fixed sheet charge per area, and etaTwo=th·(ua²−ub²)/(2·ell·ub²). pg is the gate's electrostatic potential (V_G minus the flat-band voltage) and ov=V_G−V_T, except in the theorem on the probe offset off, where pg=V_G and ov=V_T. All parameters except etaTwo are taken positive.
-/

open Real

namespace AlgebraicStepsAroundTheGatedFour

/-- The difference of the gradual-field stress terms cap/2·(pg − V)² between the first and second probe, plus the fixed-charge term sf·(vb − va), equals cap/2 times the difference of the squared overdrives. The overdrive at channel voltage V is pg − V + sf/cap. -/
theorem stress_difference_plus_fixed_charge_term_eq_overdrive_square_difference (va vb cap pg sf : ℝ) (hva : 0 < va) (hvb : 0 < vb) (hcap : 0 < cap) (hpg : 0 < pg)
    (hsf : 0 < sf) :
    cap / 2 * ((pg - va) ^ 2 - (pg - vb) ^ 2) + sf * (vb - va) = cap / 2 * ((pg - va + sf / cap) ^ 2 - (pg - vb + sf / cap) ^ 2) := by
  field_simp
  ring

/-- At gate voltage pg, the squared overdrive at a probe is unchanged when its reading va is raised by off and the threshold voltage ov is lowered by off. -/
theorem squared_overdrive_unchanged_by_probe_offset_and_threshold_shift (va ov pg off : ℝ) (hva : 0 < va) (hov : 0 < ov) (hpg : 0 < pg) (hoff : 0 < off) :
    (pg - (ov - off) - (va + off)) ^ 2 = (pg - ov - va) ^ 2 := by
  ring

/-- The difference-of-squares expression for the four-probe current equals wid·mob·cap/ell times the overdrive at the mean probe voltage, ov − (va + vb)/2, times the probe voltage difference vb − va. -/
theorem four_probe_current_factors_through_mean_probe_voltage (va vb ov wid mob cap ell : ℝ) (hva : 0 < va) (hvb : 0 < vb) (hov : 0 < ov)
    (hwid : 0 < wid) (hmob : 0 < mob) (hcap : 0 < cap) (hell : 0 < ell) :
    wid * mob * cap / (2 * ell) * ((ov - va) ^ 2 - (ov - vb) ^ 2) = wid * mob * cap / ell * (ov - (va + vb) / 2) * (vb - va) := by
  ring

end AlgebraicStepsAroundTheGatedFour
